import Mathlib

/-!
# Pressurized crack below a free surface: buried-crack and blister laws

A circular crack of radius a lies at depth h, parallel to the free surface of an isotropic, linearly elastic half-space modelling silicon. Gas in the crack exerts a uniform excess pressure p. Ep = E/(1 − ν²) is the plane-strain modulus, with Young's modulus E and Poisson's ratio ν.

The following laws are taken as premises. For a ≪ h the crack is buried and holds the volume Vc = 16pa³/(3Ep). For a ≫ h the layer above it bends as a thin clamped plate of stiffness D = Ep·h³/12, with deflection p(a² − r²)²/(64D) at distance r from the axis and blister volume Vb = πpa⁶/(16Ep·h³). The energy release rate for a volume law V is p/(4πa)·dV/da, the derivative taken at fixed p; Gc and Gb denote this rate for Vc and Vb.
-/

open Real

namespace PressurizedCrackBelowAFreeSurface

/-- The plate deflection p(a² − r²)²/(64D), with D = Ep·h³/12, has zero radial slope at the rim r = a. -/
theorem plate_slope_vanishes_at_rim (a h p Ep : ℝ) (ha : 0 < a) (hh : 0 < h) (hp : 0 < p) (hEp : 0 < Ep) :
    deriv (fun r ↦ p * (a ^ 2 - r ^ 2) ^ 2 / (64 * (Ep * h ^ 3 / 12))) a = 0 := by
  have hder : HasDerivAt (fun r ↦ p * (a ^ 2 - r ^ 2) ^ 2 / (64 * (Ep * h ^ 3 / 12))) _ a :=
    (((((hasDerivAt_id' _).fun_pow 2).const_sub (a ^ 2)).fun_pow 2).const_mul p).div_const (64 * (Ep * h ^ 3 / 12))
  rw [hder.deriv]
  ring

/-- The ratio of the blister volume law to the buried-crack volume law is Vb/Vc = (3π/256)(a/h)³, independent of the pressure and the modulus. -/
theorem blister_to_buried_crack_volume_ratio (a h p Ep Vb Vc : ℝ) (ha : 0 < a) (hh : 0 < h) (hp : 0 < p) (hEp : 0 < Ep)
    (eVb : Vb = π * p * a ^ 6 / (16 * Ep * h ^ 3)) (eVc : Vc = 16 * p * a ^ 3 / (3 * Ep)) :
    Vb / Vc = 3 * π / 256 * (a / h) ^ 3 := by
  subst eVc eVb
  field_simp
  ring

/-- The buried-crack volume law gives the energy release rate Gc = 4p²a/(π·Ep) at fixed pressure. -/
theorem buried_crack_energy_release_rate (a p Ep Gc : ℝ) (ha : 0 < a) (hp : 0 < p) (hEp : 0 < Ep)
    (eGc : Gc = p * deriv (fun a ↦ 16 * p * a ^ 3 / (3 * Ep)) a / (4 * π * a)) :
    Gc = 4 * p ^ 2 * a / (π * Ep) := by
  subst eGc
  have hder : HasDerivAt (fun a ↦ 16 * p * a ^ 3 / (3 * Ep)) _ a :=
    (((hasDerivAt_id' _).fun_pow 3).const_mul (16 * p)).div_const (3 * Ep)
  rw [hder.deriv]
  field_simp
  ring

/-- The blister volume law gives the energy release rate Gb = 3p²a⁴/(32Ep·h³) at fixed pressure. -/
theorem blister_energy_release_rate (a h p Ep Gb : ℝ) (ha : 0 < a) (hh : 0 < h) (hp : 0 < p) (hEp : 0 < Ep)
    (eGb : Gb = p * deriv (fun a ↦ π * p * a ^ 6 / (16 * Ep * h ^ 3)) a / (4 * π * a)) :
    Gb = 3 * p ^ 2 * a ^ 4 / (32 * Ep * h ^ 3) := by
  subst eGb
  have hder : HasDerivAt (fun a ↦ π * p * a ^ 6 / (16 * Ep * h ^ 3)) _ a :=
    (((hasDerivAt_id' _).fun_pow 6).const_mul (π * p)).div_const (16 * Ep * h ^ 3)
  rw [hder.deriv]
  field_simp
  ring

end PressurizedCrackBelowAFreeSurface
